import Mathlib

/-!
# Centre of mass and bond stretch of an adsorbed diatomic molecule

A diatomic molecule stands upright on a rigid surface, with atom 1 next to the surface and atom 2 pointing away from it. Both atoms move along the surface normal. Their masses are p for atom 1 and q for atom 2, both positive. The displacements of atoms 1 and 2 from their equilibrium positions in the adsorbed molecule are x1 and x2, counted positive away from the surface, and v1 and v2 are the time derivatives of x1 and x2. The difference x2 − x1 is the extension of the bond between the atoms, and (p · x1 + q · x2) / (p + q) is the displacement of the centre of mass.
-/

open Real

namespace CentreOfMassAndBondStretch

/-- The displacement of atom 1 is the displacement of the centre of mass minus the bond extension times atom 2's share of the total mass. -/
theorem displacement_atom1_eq_center_of_mass_sub_stretch (p q x1 x2 : ℝ) (hp : 0 < p) (hq : 0 < q) :
    x1 = (p * x1 + q * x2) / (p + q) - q / (p + q) * (x2 - x1) := by
  field_simp
  ring

/-- Twice the kinetic energy of the two atoms is the total mass times the squared centre-of-mass velocity, plus the reduced mass times the squared relative velocity. -/
theorem twice_kinetic_energy_eq_center_of_mass_add_stretch (p q v1 v2 : ℝ) (hp : 0 < p) (hq : 0 < q) :
    p * v1 ^ 2 + q * v2 ^ 2 = (p + q) * ((p * v1 + q * v2) / (p + q)) ^ 2 + p * q / (p + q) * (v2 - v1) ^ 2 := by
  field_simp
  ring

end CentreOfMassAndBondStretch
